import Mathlib

/-!
# Algebraic steps in neutron scattering: cross-section prefactor, second-moment bounds and detailed balance

A neutron of mass mneu scatters once, in the Born approximation, by the Fermi pseudopotential from nuclei of mass mm in thermal equilibrium under velocity-independent forces. Its plane waves are normalised in a cube of edge length Lb and have wave numbers ki before and kf after the collision.

Here hb is ħ, bt is β = 1/(k_B T), q is the magnitude Q of the wave-vector transfer, and w is the angular frequency ω > 0, with ħω the energy given to the sample. Further, xx is x = βħω/2, and wR is the recoil frequency ω_R = ħQ²/(2M), with M = mm.

The second frequency moment of the dynamic structure factor S(Q, ω) is bounded using 1 ≤ x coth x ≤ 1 + x²/3. For free nuclei, S is a Gaussian in ω with centre ω_R and variance Q²/(βM).
-/

open Real

namespace AlgebraicStepsInNeutronScatteringCross

/-- The golden-rule factor 2π/ħ, times the squared pseudopotential factor (2πħ²/(mneu·Lb³))², times the number of final neutron states per unit solid angle and energy, divided by the incident flux, equals kf/ki. -/
theorem cross_section_prefactor_eq_kf_div_ki (hb Lb ki kf mneu : ℝ) (hhb : 0 < hb) (hLb : 0 < Lb) (hki : 0 < ki) (hkf : 0 < kf)
    (hmneu : 0 < mneu) :
    2 * π / hb * (2 * π * hb ^ 2 / (mneu * Lb ^ 3)) ^ 2 * (Lb ^ 3 * mneu * kf / ((2 * π) ^ 3 * hb ^ 2)) / (hb * ki / (mneu * Lb ^ 3)) = kf / ki := by
  field_simp

/-- With x = βħω/2, the term x²/3 in the upper bound on x coth x equals (βħ)²ω²/12. -/
theorem coth_bound_term_in_terms_of_frequency (hb bt w xx : ℝ) (hhb : 0 < hb) (hbt : 0 < bt) (hw : 0 < w) (exx : xx = bt * hb * w / 2) :
    xx ^ 2 / 3 = (bt * hb) ^ 2 * w ^ 2 / 12 := by
  subst exx
  ring

/-- The recoil frequency ω_R multiplied by 2/(βħ) equals Q²/(βM), the expression for the classical second moment. -/
theorem scaled_recoil_frequency_eq_classical_second_moment (hb mm q bt wR : ℝ) (hhb : 0 < hb) (hmm : 0 < mm) (hq : 0 < q) (hbt : 0 < bt)
    (ewR : wR = hb * q ^ 2 / (2 * mm)) :
    2 * wR / (bt * hb) = q ^ 2 / (bt * mm) := by
  subst ewR
  field_simp

/-- The exponent of the free-nucleus Gaussian at −ω minus its exponent at ω equals −βħω, the exponent of the detailed-balance factor. -/
theorem free_nucleus_exponent_difference_eq_detailed_balance_exponent (hb mm q bt w wR : ℝ) (hhb : 0 < hb) (hmm : 0 < mm) (hq : 0 < q) (hbt : 0 < bt)
    (hw : 0 < w) (ewR : wR = hb * q ^ 2 / (2 * mm)) :
    ((-((-w) - wR) ^ 2) + (w - wR) ^ 2) / (2 * q ^ 2 / (bt * mm)) = (-bt) * hb * w := by
  subst ewR
  field_simp
  ring

end AlgebraicStepsInNeutronScatteringCross
